import Mathlib

/-!
# Residual error of the Laurent product at coincident jumps

Two 2π-periodic functions f and g, each constant on two equal half-periods, jump at x = 0. Their Laurent product keeps the harmonics −M,…,M of g and of the product. Its value at the jump tends, as M → ∞, to (mean of f)(mean of g) + ΔfΔg/8, where Δf and Δg are the jumps; this limit is taken as given.

In the first theorem, a = f⁺ and b = f⁻ are the right and left limits of f, and c1 = g⁺ and d1 = g⁻ those of g, so Δf = a − b and Δg = c1 − d1.

The second concerns a grating with air spaces and a uniform prescribed normal displacement. Here f is the relative permittivity, equal to a in the lines and 1 in air, and g is its reciprocal, so fg = 1. All variables are positive reals.
-/

open Real

namespace ResidualErrorOfTheLaurentProduct

/-- For positive one-sided values of f and g, the product of their means plus ΔfΔg/8 equals the mean of fg across the jump minus ΔfΔg/8. -/
theorem laurent_limit_eq_mean_product_sub_eighth_jump_product (a b c1 d1 : ℝ) (ha : 0 < a) (hb : 0 < b) (hc1 : 0 < c1) (hd1 : 0 < d1) :
    (a + b) / 2 * (c1 + d1) / 2 + (a - b) * (c1 - d1) / 8 = (a * c1 + b * d1) / 2 - (a - b) * (c1 - d1) / 8 := by
  ring

/-- For a positive real relative permittivity a, with jumps Δf = a − 1 and Δg = 1/a − 1, the expression 1 − ΔfΔg/8 for the limiting reconstructed normalised displacement at the wall equals 1 + (a − 1)²/(8a). -/
theorem wall_displacement_limit_in_terms_of_permittivity (a : ℝ) (ha : 0 < a) :
    1 - (a - 1) * (1 / a - 1) / 8 = 1 + (a - 1) ^ 2 / (8 * a) := by
  field_simp
  ring

end ResidualErrorOfTheLaurentProduct
